import Mathlib

/-!
# First-order ferroelectric transition in a sixth-order Landau model: latent heat, coexistence in a field, and thin films

A stress-free crystal with uniform polarisation P in field E has Gibbs energy density G = AP²/2−BP⁴/4+CP⁶/6−EP, with A = a(T−T₀). The positive constants a, B, C, T₀ are aa, Bs, Cs, Ts.

Reduced variables: p = P/√(B/C) (pp; pplus on the polar branch), t = AC/B² (tt, tofs, tsg), e = E·C^(3/2)/B^(5/2) (esg), g = GC²/B³ (gf); ss = √(1−4t).

At zero field, Tcs is the polar–nonpolar coexistence temperature, Lsym the latent heat per volume, fsym = (Tcs−Ts)/Tcs. For two equally deep minima p₁, p₂ in a field, sg = σ = p₁+p₂ and wsg = w = p₁p₂.

For a short-circuited film of thickness ds, screening at each electrode is modelled by a vacuum gap of width ls. There pp is P itself, normal to the film, Efs the film's field, Dfs the displacement, es the vacuum permittivity, bs the relative background permittivity.
-/

open Real

namespace FirstOrderFerroelectricTransitionInA

/-- At zero field, substituting A = tB²/C and P² = p²B/C turns the Gibbs energy density into B³/C² times g = tp²/2 − p⁴/4 + p⁶/6. -/
theorem gibbs_energy_in_reduced_variables (pp tt Bs Cs gf : ℝ) (hpp : 0 < pp) (htt : 0 < tt) (hBs : 0 < Bs) (hCs : 0 < Cs)
    (egf : gf = tt * pp ^ 2 / 2 - pp ^ 4 / 4 + pp ^ 6 / 6) :
    tt * Bs ^ 2 / Cs * (pp ^ 2 * Bs / Cs) / 2 - Bs * (pp ^ 2 * Bs / Cs) ^ 2 / 4 + Cs * (pp ^ 2 * Bs / Cs) ^ 3 / 6 = Bs ^ 3 / Cs ^ 2 * gf := by
  subst egf
  field_simp

/-- On the zero-field polar branch, where p² = (1 + ss)/2 and t = (1 − ss²)/4, the reduced Gibbs energy is (1 + ss)²(1 − 2ss)/48. -/
theorem reduced_gibbs_energy_on_polar_branch (ss pplus tofs : ℝ) (hss : 0 < ss) (epplus : pplus = √((1 + ss) / 2))
    (etofs : tofs = (1 - ss ^ 2) / 4) :
    tofs * pplus ^ 2 / 2 - pplus ^ 4 / 4 + pplus ^ 6 / 6 = (1 + ss) ^ 2 * (1 - 2 * ss) / 48 := by
  subst etofs epplus
  grind

/-- With the coexistence temperature Tcs = T₀ + 3B²/(16aC), the latent heat 3aB·Tcs/(8C) equals 3aBT₀/(8C) + 9B³/(128C²). -/
theorem latent_heat_splits_into_two_terms (aa Bs Cs Ts Tcs Lsym : ℝ) (haa : 0 < aa) (hBs : 0 < Bs) (hCs : 0 < Cs) (hTs : 0 < Ts)
    (eTcs : Tcs = Ts + 3 * Bs ^ 2 / (16 * aa * Cs))
    (eLsym : Lsym = 3 * aa * Bs * Tcs / (8 * Cs)) :
    Lsym = 3 * aa * Bs * Ts / (8 * Cs) + 9 * Bs ^ 3 / (128 * Cs ^ 2) := by
  subst eLsym eTcs
  field_simp
  ring

/-- At fixed B, C and T₀, with the coexistence temperature moving with a, the latent heat L has the logarithmic derivative (a/L)·∂L/∂a = 1 − fsym. -/
theorem latent_heat_log_derivative_in_a (aa Bs Cs Ts Tcs Lsym fsym : ℝ) (haa : 0 < aa) (hBs : 0 < Bs) (hCs : 0 < Cs)
    (hTs : 0 < Ts) (eTcs : Tcs = Ts + 3 * Bs ^ 2 / (16 * aa * Cs))
    (eLsym : Lsym = 3 * aa * Bs * Tcs / (8 * Cs)) (efsym : fsym = (Tcs - Ts) / Tcs) :
    aa * deriv (fun aa ↦ 3 * aa * Bs * (Ts + 3 * Bs ^ 2 / (16 * aa * Cs)) / (8 * Cs)) aa / Lsym = 1 - fsym := by
  subst efsym eLsym eTcs
  have hder : HasDerivAt (fun aa ↦ 3 * aa * Bs * (Ts + 3 * Bs ^ 2 / (16 * aa * Cs)) / (8 * Cs)) _ aa :=
    ((((hasDerivAt_id' _).const_mul 3).mul_const Bs).fun_mul (((hasDerivAt_const _ (3 * Bs ^ 2)).fun_div (((hasDerivAt_id' _).const_mul 16).mul_const Cs) (by positivity)).const_add Ts)).div_const (8 * Cs)
  rw [hder.deriv]
  field_simp
  ring

/-- At fixed a, B and T₀, with the coexistence temperature moving with C, the latent heat L has the logarithmic derivative (C/L)·∂L/∂C = −1 − fsym. -/
theorem latent_heat_log_derivative_in_c (aa Bs Cs Ts Tcs Lsym fsym : ℝ) (haa : 0 < aa) (hBs : 0 < Bs) (hCs : 0 < Cs)
    (hTs : 0 < Ts) (eTcs : Tcs = Ts + 3 * Bs ^ 2 / (16 * aa * Cs))
    (eLsym : Lsym = 3 * aa * Bs * Tcs / (8 * Cs)) (efsym : fsym = (Tcs - Ts) / Tcs) :
    Cs * deriv (fun Cs ↦ 3 * aa * Bs * (Ts + 3 * Bs ^ 2 / (16 * aa * Cs)) / (8 * Cs)) Cs / Lsym = (-1) - fsym := by
  subst efsym eLsym eTcs
  have hder : HasDerivAt (fun Cs ↦ 3 * aa * Bs * (Ts + 3 * Bs ^ 2 / (16 * aa * Cs)) / (8 * Cs)) _ Cs :=
    ((((hasDerivAt_const _ (3 * Bs ^ 2)).fun_div ((hasDerivAt_id' _).const_mul (16 * aa)) (by positivity)).const_add Ts).const_mul (3 * aa * Bs)).fun_div ((hasDerivAt_id' _).const_mul 8) (by positivity)
  rw [hder.deriv]
  field_simp
  ring

/-- With the coexistence-line values t = 5σ⁴/9 − σ²/2 + 1/4, e = σ³(4σ² − 3)/18 and w = 2σ²/3 − 1/2, the reduced Gibbs energy at p > 0 plus the constant w²(σ² + w)/6 equals (p² − σp + w)²((p + σ)² + w)/6. -/
theorem gibbs_energy_factorises_on_coexistence_line (pp sg esg tsg wsg : ℝ) (hpp : 0 < pp) (hsg : 0 < sg)
    (eesg : esg = sg ^ 3 * (4 * sg ^ 2 - 3) / 18)
    (etsg : tsg = 5 * sg ^ 4 / 9 - sg ^ 2 / 2 + 1 / 4) (ewsg : wsg = 2 * sg ^ 2 / 3 - 1 / 2) :
    tsg * pp ^ 2 / 2 - pp ^ 4 / 4 + pp ^ 6 / 6 - esg * pp + wsg ^ 2 * (sg ^ 2 + wsg) / 6 = (pp ^ 2 - sg * pp + wsg) ^ 2 * ((pp + sg) ^ 2 + wsg) / 6 := by
  subst ewsg etsg eesg
  ring

/-- The reduced temperature t = 5σ⁴/9 − σ²/2 + 1/4 and w = 2σ²/3 − 1/2 satisfy 3t = σ⁴ − σ²w + 3w², the matching condition for the p² term of the factorised Gibbs energy. -/
theorem coexistence_temperature_matches_quadratic_term (sg tsg wsg : ℝ) (hsg : 0 < sg) (etsg : tsg = 5 * sg ^ 4 / 9 - sg ^ 2 / 2 + 1 / 4)
    (ewsg : wsg = 2 * sg ^ 2 / 3 - 1 / 2) :
    3 * tsg = sg ^ 4 - sg ^ 2 * wsg + 3 * wsg ^ 2 := by
  subst ewsg etsg
  ring

/-- The reduced field e = σ³(4σ² − 3)/18 and w = 2σ²/3 − 1/2 satisfy 3e = σ³w, the matching condition for the term linear in p of the factorised Gibbs energy. -/
theorem coexistence_field_matches_linear_term (sg esg wsg : ℝ) (hsg : 0 < sg) (eesg : esg = sg ^ 3 * (4 * sg ^ 2 - 3) / 18)
    (ewsg : wsg = 2 * sg ^ 2 / 3 - 1 / 2) :
    3 * esg = sg ^ 3 * wsg := by
  subst ewsg eesg
  ring

/-- With w = 2σ²/3 − 1/2, the squared jump of the reduced polarisation, (p₁ − p₂)² = σ² − 4w, equals 2 − 5σ²/3. -/
theorem squared_polarisation_jump_on_coexistence_line (sg wsg : ℝ) (hsg : 0 < sg) (ewsg : wsg = 2 * sg ^ 2 / 3 - 1 / 2) :
    sg ^ 2 - 4 * wsg = 2 - 5 * sg ^ 2 / 3 := by
  subst ewsg
  ring

/-- With the field Efs = −2·ls·P/(es·(ds + 2·ls·bs)) and the displacement Dfs = es·bs·Efs + P, the voltage Efs·ds across the film is the negative of the voltage 2·ls·Dfs/es across the two gaps. -/
theorem film_field_gives_zero_total_voltage (pp ls ds es bs Efs Dfs : ℝ) (hpp : 0 < pp) (hls : 0 < ls) (hds : 0 < ds) (hes : 0 < es)
    (hbs : 0 < bs) (eEfs : Efs = (-2) * ls * pp / (es * (ds + 2 * ls * bs)))
    (eDfs : Dfs = es * bs * Efs + pp) :
    Efs * ds = (-2) * ls * Dfs / es := by
  subst eDfs eEfs
  field_simp
  ring

/-- With the field and displacement of the short-circuited film, the field energy of the film and both gaps, per film volume, equals ls·P²/(es·(ds + 2·ls·bs)). -/
theorem field_energy_of_film_and_gaps (pp ls ds es bs Efs Dfs : ℝ) (hpp : 0 < pp) (hls : 0 < ls) (hds : 0 < ds) (hes : 0 < es)
    (hbs : 0 < bs) (eEfs : Efs = (-2) * ls * pp / (es * (ds + 2 * ls * bs)))
    (eDfs : Dfs = es * bs * Efs + pp) :
    es * bs * Efs ^ 2 / 2 + ls * Dfs ^ 2 / (es * ds) = ls * pp ^ 2 / (es * (ds + 2 * ls * bs)) := by
  subst eDfs eEfs
  field_simp
  ring

/-- The derivative of the field energy per film volume, ls·P²/(es·(ds + 2·ls·bs)), with respect to the polarisation P is minus the field in the film. -/
theorem field_energy_derivative_is_minus_film_field (pp ls ds es bs Efs : ℝ) (hpp : 0 < pp) (hls : 0 < ls) (hds : 0 < ds) (hes : 0 < es)
    (hbs : 0 < bs) (eEfs : Efs = (-2) * ls * pp / (es * (ds + 2 * ls * bs))) :
    deriv (fun pp ↦ ls * pp ^ 2 / (es * (ds + 2 * ls * bs))) pp = -Efs := by
  subst eEfs
  have hder : HasDerivAt (fun pp ↦ ls * pp ^ 2 / (es * (ds + 2 * ls * bs))) _ pp :=
    (((hasDerivAt_id' _).fun_pow 2).const_mul ls).div_const (es * (ds + 2 * ls * bs))
  rw [hder.deriv]
  ring

end FirstOrderFerroelectricTransitionInA
